import Mathlib

/-!
# Bit-line coupling in a DRAM block from two data patterns

Identical DRAM bit lines form an infinite array with linear capacitances and nearest-neighbour coupling. Each line shares charge completely with one cell, written to an offset of fixed size and either sign from the precharge voltage; leakage is neglected.

In the first two theorems, t is the cell capacitance plus the grounded bit-line capacitance, g the coupling capacitance between adjacent lines, and lam the factor by which the voltage response to a charge on one line falls from each line to the next.

In the others, x is the signal (bit-line deviation from precharge, positive if it has the sign of the stored offset) when all cells are alike, and w the centre line's signal when its cell is opposite to all others. There q is the cell capacitance times the offset size, except in grounded_capacitance_deriv_equal_signal, where q is the cell capacitance and t the offset size.
-/

open Real

namespace BitLineCouplingInADram

/-- For the given decay factor lam, the voltage response of a line to a unit charge placed on it, 1/(t + 2g − 2g·lam), equals 1/√(t(t + 4g)). -/
theorem self_response_eq_inv_sqrt (t g lam : ℝ) (ht : 0 < t) (hg : 0 < g) (hne : t + 2 * g - 2 * g * lam ≠ 0)
    (elam : lam = (t + 2 * g - √(t * (t + 4 * g))) / (2 * g)) :
    1 / (t + 2 * g - 2 * g * lam) = 1 / √(t * (t + 4 * g)) := by
  subst elam
  field_simp
  ring

/-- The closed form for the sum of the responses of all lines to a unit charge on one line, (1 + lam)/((1 − lam)√(t(t + 4g))), equals 1/t. -/
theorem total_response_eq_inv_capacitance (t g lam : ℝ) (ht : 0 < t) (hg : 0 < g) (hne : (1 - lam) * √(t * (t + 4 * g)) ≠ 0)
    (elam : lam = (t + 2 * g - √(t * (t + 4 * g))) / (2 * g)) :
    (1 + lam) / ((1 - lam) * √(t * (t + 4 * g))) = 1 / t := by
  subst elam
  grind

/-- The derivative of the inferred coupling capacitance q(x/(x + w)² − 1/(4x)) with respect to the equal-cell signal x is q((w − x)/(x + w)³ + 1/(4x²)). -/
theorem coupling_capacitance_deriv_equal_signal (x w q : ℝ) (hx : 0 < x) (hw : 0 < w) (hq : 0 < q) :
    deriv (fun x ↦ q * (x / (x + w) ^ 2 - 1 / (4 * x))) x = q * ((w - x) / (x + w) ^ 3 + 1 / (4 * x ^ 2)) := by
  have hder : HasDerivAt (fun x ↦ q * (x / (x + w) ^ 2 - 1 / (4 * x))) _ x :=
    (((hasDerivAt_id' _).fun_div (((hasDerivAt_id' _).add_const w).fun_pow 2) (by positivity)).fun_sub ((hasDerivAt_const _ 1).fun_div ((hasDerivAt_id' _).const_mul 4) (by positivity))).const_mul q
  rw [hder.deriv]
  field_simp
  ring

/-- The derivative of the inferred coupling capacitance with respect to the signal w of the opposite centre cell is −2qx/(x + w)³. -/
theorem coupling_capacitance_deriv_opposite_signal (x w q : ℝ) (hx : 0 < x) (hw : 0 < w) (hq : 0 < q) :
    deriv (fun w ↦ q * (x / (x + w) ^ 2 - 1 / (4 * x))) w = (-2) * q * x / (x + w) ^ 3 := by
  have hder : HasDerivAt (fun w ↦ q * (x / (x + w) ^ 2 - 1 / (4 * x))) _ w :=
    (((hasDerivAt_const _ x).fun_div (((hasDerivAt_id' _).const_add x).fun_pow 2) (by positivity)).sub_const (1 / (4 * x))).const_mul q
  rw [hder.deriv]
  field_simp
  ring

/-- The ratio of the coupling capacitance to the sum of cell and grounded bit-line capacitance, inferred as x²/(x + w)² − 1/4, has the derivative 2xw/(x + w)³ with respect to the equal-cell signal x. -/
theorem coupling_ratio_deriv_equal_signal (x w : ℝ) (hx : 0 < x) (hw : 0 < w) :
    deriv (fun x ↦ x ^ 2 / (x + w) ^ 2 - 1 / 4) x = 2 * x * w / (x + w) ^ 3 := by
  have hder : HasDerivAt (fun x ↦ x ^ 2 / (x + w) ^ 2 - 1 / 4) _ x :=
    (((hasDerivAt_id' _).fun_pow 2).fun_div (((hasDerivAt_id' _).add_const w).fun_pow 2) (by positivity)).sub_const (1 / 4)
  rw [hder.deriv]
  field_simp
  ring

/-- The derivative of the same capacitance ratio with respect to the signal w of the opposite centre cell is −2x²/(x + w)³. -/
theorem coupling_ratio_deriv_opposite_signal (x w : ℝ) (hx : 0 < x) (hw : 0 < w) :
    deriv (fun w ↦ x ^ 2 / (x + w) ^ 2 - 1 / 4) w = (-2) * x ^ 2 / (x + w) ^ 3 := by
  have hder : HasDerivAt (fun w ↦ x ^ 2 / (x + w) ^ 2 - 1 / 4) _ w :=
    ((hasDerivAt_const _ (x ^ 2)).fun_div (((hasDerivAt_id' _).const_add x).fun_pow 2) (by positivity)).sub_const (1 / 4)
  rw [hder.deriv]
  field_simp
  ring

/-- The signal predicted for cells of alternating sign, (x + w)²/(4x), has the derivative (x + w)(x − w)/(4x²) with respect to the equal-cell signal x. -/
theorem alternating_signal_deriv_equal_signal (x w : ℝ) (hx : 0 < x) (hw : 0 < w) :
    deriv (fun x ↦ (x + w) ^ 2 / (4 * x)) x = (x + w) * (x - w) / (4 * x ^ 2) := by
  have hder : HasDerivAt (fun x ↦ (x + w) ^ 2 / (4 * x)) _ x :=
    (((hasDerivAt_id' _).add_const w).fun_pow 2).fun_div ((hasDerivAt_id' _).const_mul 4) (by positivity)
  rw [hder.deriv]
  ring

/-- The derivative of the predicted alternating-pattern signal with respect to the signal w of the opposite centre cell is (x + w)/(2x). -/
theorem alternating_signal_deriv_opposite_signal (x w : ℝ) (hx : 0 < x) (hw : 0 < w) :
    deriv (fun w ↦ (x + w) ^ 2 / (4 * x)) w = (x + w) / (2 * x) := by
  have hder : HasDerivAt (fun w ↦ (x + w) ^ 2 / (4 * x)) _ w :=
    (((hasDerivAt_id' _).const_add x).fun_pow 2).div_const (4 * x)
  rw [hder.deriv]
  ring

/-- The inferred grounded bit-line capacitance q(t/x − 1), with cell capacitance q and stored offset size t, has the derivative −qt/x² with respect to the equal-cell signal x. -/
theorem grounded_capacitance_deriv_equal_signal (t x q : ℝ) (ht : 0 < t) (hx : 0 < x) (hq : 0 < q) :
    deriv (fun x ↦ q * (t / x - 1)) x = (-q) * t / x ^ 2 := by
  have hder : HasDerivAt (fun x ↦ q * (t / x - 1)) _ x :=
    (((hasDerivAt_const _ t).fun_div (hasDerivAt_id' _) (by positivity)).sub_const 1).const_mul q
  rw [hder.deriv]
  ring

end BitLineCouplingInADram
